import Mathlib

/-!
# Scalar, vector and tensor light shifts: frequency factors, weights and the tune-out frequency

Off-resonant light of angular frequency w and amplitude E₀ shifts, to second order, an atomic level with angular momentum Js and magnetic quantum numbers mm (no nuclear spin). A dipole-coupled level has angular momentum J′, relative energy ħ·wn and line strength S. Its frequency factors are fpn (scalar and tensor parts) and fmn (vector part). W(q) is the squared dipole matrix element to it from sublevel mm = Js for spherical polarization q, in units of S/[3(2Js+1)]. For J′ = Js+1, the values W(1) = 3(2Js+1)/(2Js+3), W(0) = W(1)/(Js+1) and W(−1) = W(0)/(2Js+1) are taken as given.

A model alkali atom has just two lines, at angular frequencies wa (J′ = 1/2) and wb (J′ = 3/2), sharing the matrix element d₀ = ⟨p_z|d_z|s⟩. Its vector polarizability is avx, in units of d₀²/ħ. Its scalar polarizability vanishes at the tune-out frequency, whose square is w0sq = wa·wb(2wa+wb)/(wa+2wb). Finally, bx abbreviates (wb²−wa²)/[2(wa+2wb)].
-/

open Real

namespace ScalarVectorAndTensorLightShifts

/-- The sum of the reciprocals of wn − w and wn + w, which is the frequency factor of the scalar and tensor parts, equals 2wn/(wn² − w²). -/
theorem sum_of_reciprocal_detunings (w wn : ℝ) (hw : 0 < w) (hwn : 0 < wn) (hne : wn - w ≠ 0) (hne1 : wn ^ 2 - w ^ 2 ≠ 0) :
    1 / (wn - w) + 1 / (wn + w) = 2 * wn / (wn ^ 2 - w ^ 2) := by
  field_simp
  ring

/-- The difference of the reciprocals of wn − w and wn + w, which is the frequency factor of the vector part, equals 2w/(wn² − w²). -/
theorem difference_of_reciprocal_detunings (w wn : ℝ) (hw : 0 < w) (hwn : 0 < wn) (hne : wn - w ≠ 0) (hne1 : wn ^ 2 - w ^ 2 ≠ 0) :
    1 / (wn - w) - 1 / (wn + w) = 2 * w / (wn ^ 2 - w ^ 2) := by
  field_simp
  ring

/-- For Js = 1, J′ = 0 and q = +1, the expression −(fpn + fmn)/24 for the shift of the sublevel mm = −1, in units of SE₀²/ħ, equals −1/[12(wn − w)]. -/
theorem shift_of_m_minus_one_has_only_difference_denominator (w wn fmn fpn : ℝ) (hw : 0 < w) (hwn : 0 < wn) (hne : wn ^ 2 - w ^ 2 ≠ 0)
    (hne1 : 12 * (wn - w) ≠ 0) (efmn : fmn = 2 * w / (wn ^ 2 - w ^ 2))
    (efpn : fpn = 2 * wn / (wn ^ 2 - w ^ 2)) :
    (-(fpn + fmn)) / 24 = (-1) / (12 * (wn - w)) := by
  subst efpn efmn
  grind

/-- For Js = 1, J′ = 0 and q = +1, the expression −(fpn − fmn)/24 for the shift of the sublevel mm = +1, in units of SE₀²/ħ, equals −1/[12(wn + w)]. -/
theorem shift_of_m_plus_one_has_only_sum_denominator (w wn fmn fpn : ℝ) (hw : 0 < w) (hwn : 0 < wn) (hne : wn ^ 2 - w ^ 2 ≠ 0)
    (efmn : fmn = 2 * w / (wn ^ 2 - w ^ 2)) (efpn : fpn = 2 * wn / (wn ^ 2 - w ^ 2)) :
    (-(fpn - fmn)) / 24 = (-1) / (12 * (wn + w)) := by
  subst efpn efmn
  field_simp
  ring

/-- The vector polarizability of the model alkali atom, given as a single fraction with the factor wb² − wa², equals (4w/3)[1/(wb² − w²) − 1/(wa² − w²)], with one term for each line. -/
theorem alkali_vector_polarizability_as_two_line_terms (w wa wb avx : ℝ) (hw : 0 < w) (hwa : 0 < wa) (hwb : 0 < wb)
    (hne : (wa ^ 2 - w ^ 2) * (wb ^ 2 - w ^ 2) ≠ 0) (hne1 : wb ^ 2 - w ^ 2 ≠ 0)
    (hne2 : wa ^ 2 - w ^ 2 ≠ 0)
    (eavx : avx = (-(4 / 3)) * w * (wb ^ 2 - wa ^ 2) / ((wa ^ 2 - w ^ 2) * (wb ^ 2 - w ^ 2))) :
    avx = 4 * w / 3 * (1 / (wb ^ 2 - w ^ 2) - 1 / (wa ^ 2 - w ^ 2)) := by
  subst eavx
  field_simp
  ring

/-- The squared tune-out frequency minus the squared frequency of the J′ = 1/2 line equals 2·bx·wa. -/
theorem tune_out_sq_minus_first_line_sq (wa wb bx w0sq : ℝ) (hwa : 0 < wa) (hwb : 0 < wb)
    (ebx : bx = (wb ^ 2 - wa ^ 2) / (2 * (wa + 2 * wb)))
    (ew0sq : w0sq = wa * wb * (2 * wa + wb) / (wa + 2 * wb)) :
    w0sq - wa ^ 2 = 2 * bx * wa := by
  subst ew0sq ebx
  field_simp
  ring

/-- The squared frequency of the J′ = 3/2 line minus the squared tune-out frequency equals 4·bx·wb. -/
theorem second_line_sq_minus_tune_out_sq (wa wb bx w0sq : ℝ) (hwa : 0 < wa) (hwb : 0 < wb)
    (ebx : bx = (wb ^ 2 - wa ^ 2) / (2 * (wa + 2 * wb)))
    (ew0sq : w0sq = wa * wb * (2 * wa + wb) / (wa + 2 * wb)) :
    wb ^ 2 - w0sq = 4 * bx * wb := by
  subst ew0sq ebx
  field_simp
  ring

/-- The squared tune-out frequency plus bx² equals (wa + bx)². -/
theorem tune_out_sq_plus_bx_sq_is_perfect_square (wa wb bx w0sq : ℝ) (hwa : 0 < wa) (hwb : 0 < wb)
    (ebx : bx = (wb ^ 2 - wa ^ 2) / (2 * (wa + 2 * wb)))
    (ew0sq : w0sq = wa * wb * (2 * wa + wb) / (wa + 2 * wb)) :
    w0sq + bx ^ 2 = (wa + bx) ^ 2 := by
  subst ew0sq ebx
  field_simp
  ring

end ScalarVectorAndTensorLightShifts
